import Mathlib

/-!
# Breakup of a molecular ion before deceleration

A molecular ion of mass Mm and charge q > 0 starts at rest in a source at potential U2, crosses a field-free beamline at U2 − U1, and is slowed on the way to a target at potential 0. G = U1 − U2 > 0 is the potential rise in the decelerator. In the beamline, at velocity v, the ion breaks into a fragment of mass mf and a partner of mass mr. Motion is non-relativistic and along the beam axis, and breakup conserves momentum. w is the velocity of fragment mf relative to its partner just after breakup.

For the energies at the target, breakup also leaves the total translational kinetic energy unchanged, so both fragments keep the velocity v. Fragment mf carries the whole charge q and its partner is neutral. The charged fragment reaches the target only if mf·q·U1/Mm − q·(U1 − U2) is not negative.
-/

open Real

namespace BreakupOfAMolecularIonBefore

/-- The kinetic energies of the two fragments add up to the kinetic energy of the total mass at velocity v plus that of the relative motion, mf·mr·w²/(2·Mm). -/
theorem fragment_kinetic_energy_eq_center_of_mass_add_relative (mf mr v w Mm : ℝ) (hmf : 0 < mf) (hmr : 0 < mr) (hv : 0 < v) (hw : 0 < w)
    (eMm : Mm = mf + mr) :
    mf * (v + mr * w / Mm) ^ 2 / 2 + mr * (v - mf * w / Mm) ^ 2 / 2 = Mm * v ^ 2 / 2 + mf * mr * w ^ 2 / (2 * Mm) := by
  subst eMm
  field_simp
  ring

/-- The expressions for the energies of the charged and the neutral fragment at the target add up to q·U2, the energy with which the intact molecule would arrive. -/
theorem fragment_target_energies_sum_eq_intact_molecule_energy (q mf mr U2 G Mm U1 : ℝ) (hq : 0 < q) (hmf : 0 < mf) (hmr : 0 < mr) (hU2 : 0 < U2)
    (hG : 0 < G) (eMm : Mm = mf + mr) (eU1 : U1 = U2 + G) :
    mf * q * U1 / Mm - q * (U1 - U2) + mr * q * U1 / Mm = q * U2 := by
  subst eU1 eMm
  field_simp
  ring

end BreakupOfAMolecularIonBefore
